import Mathlib

/-!
# Gate injection by returning electrons in a transistor with a drain halo

In a model n-channel transistor, source electrons enter a high-field zone at the drain. There an electron is either injected into the gate, with probability p for a source electron and r for a returning electron, or it makes u holes on average and leaves through the drain. Each of these holes crosses the drain–halo junction and releases w returning electrons on average, which enter the zone again. The partner electrons created with the holes in the zone leave without injection or ionisation. All four parameters are constants, and u·w < 1 is presupposed for the sums over generations of returning electrons. The product u·w is the mean number of returning electrons released through the holes of one electron that is not injected. If losses by injection are neglected, one source electron leads on average to u·w/(1 − u·w) returning electrons over all generations.
-/

open Real

namespace GateInjectionByReturningElectronsIn

/-- The mean number of gate injections per source electron, p + r·u·w·(1 − p)/(1 − u·w·(1 − r)), differs from its first-order form p + r·u·w/(1 − u·w) by exactly the stated remainder. -/
theorem mean_injections_sub_first_order_eq (u w p r : ℝ) (hu : 0 < u) (hw : 0 < w) (hp : 0 < p) (hr : 0 < r)
    (hne : 1 - u * w * (1 - r) ≠ 0) (hne1 : 1 - u * w ≠ 0)
    (hne2 : (1 - u * w) * (1 - u * w + u * w * r) ≠ 0) :
    p + r * u * w * (1 - p) / (1 - u * w * (1 - r)) - (p + r * u * w / (1 - u * w)) = (-r) * u * w * (p * (1 - u * w) + u * w * r) / ((1 - u * w) * (1 - u * w + u * w * r)) := by
  grind

/-- With losses by injection neglected, the fraction of the returning electrons that belongs to the second and all later generations is u·w. -/
theorem later_generations_fraction_eq (u w : ℝ) (hu : 0 < u) (hw : 0 < w) (hne : u * w / (1 - u * w) ≠ 0)
    (hne1 : 1 - u * w ≠ 0) :
    1 - u * w / (u * w / (1 - u * w)) = u * w := by
  field_simp
  ring

/-- At fixed w, the derivative of ln[u·w/(1 − u·w)] with respect to u, multiplied by u, is 1/(1 − u·w). This is the relative response of the mean number of returning electrons, with losses by injection neglected, to a small relative change of u. -/
theorem log_sensitivity_of_returning_electrons_to_hole_yield (u w : ℝ) (hu : 0 < u) (hw : 0 < w) (hne : 1 - u * w ≠ 0) :
    deriv (fun u ↦ log (u * w / (1 - u * w))) u * u = 1 / (1 - u * w) := by
  have hder : HasDerivAt (fun u ↦ log (u * w / (1 - u * w))) _ u :=
    (((hasDerivAt_id' _).mul_const w).fun_div (((hasDerivAt_id' _).mul_const w).const_sub 1) hne).log (by positivity)
  rw [hder.deriv]
  field_simp
  ring

end GateInjectionByReturningElectronsIn
